import Mathlib

/-!
# Two derivatives for one- and two-electron atoms in D dimensions

Electrons are bound to a fixed nucleus of charge Zs in D dimensions, with 1/r interactions, in atomic units; kap = (D−1)/2 and lam = 1/Zs. The following density and potential are taken as given.

For one electron at distance r from the nucleus, the ground-state radial probability density is proportional to r^(D−1)·exp(−2·Zs·r/kap).

For two electrons, ρ₁ and ρ₂ are their distances from the nucleus in units of kap²/Zs, and θ is the angle between their position vectors. Write 1/ρ₁ = u·cos α, 1/ρ₂ = u·sin α, t = sin 2α (t = 1 means equal radii) and y = −cos θ. As D → ∞, the Hamiltonian in units of Zs²/kap² reduces to the effective potential W = u²/(2·sin²θ) − u·g, where g = √(1+t) − lam·t/(2√(1+t·y)) is the shape factor of the Coulomb energy.
-/

open Real

namespace TwoDerivativesForOneAndTwo

/-- For Zs > 0, D > 0 and kap ≠ 0, the derivative of (D−1)·log r with respect to r at r = kap²/Zs equals 2·Zs/kap, the decay rate of the exponential factor in the one-electron radial density. This is the condition for that density to be stationary at this radius. -/
theorem log_radial_power_slope_equals_decay_rate (Zs D kap : ℝ) (hZs : 0 < Zs) (hD : 0 < D) (hne : kap ≠ 0) (ekap : kap = (D - 1) / 2) :
    deriv (fun r ↦ (D - 1) * log r) (kap ^ 2 / Zs) = 2 * Zs / kap := by
  subst ekap
  have hder : HasDerivAt (fun r ↦ (D - 1) * log r) _ (((D - 1) / 2) ^ 2 / Zs) :=
    ((hasDerivAt_id' _).log (by positivity)).const_mul (D - 1)
  rw [hder.deriv]
  field_simp

/-- For t > 0, lam > 0 and y > 0 (an angle between the electrons greater than a right angle), the derivative of the Coulomb shape factor g with respect to t at fixed y and lam is 1/(2√(1+t)) − (lam/2)·(1+t·y/2)/(√(1+t·y))³. -/
theorem coulomb_shape_factor_derivative_in_t (t y lam : ℝ) (ht : 0 < t) (hy : 0 < y) (hlam : 0 < lam) :
    deriv (fun t ↦ √(1 + t) - lam * t / (2 * √(1 + t * y))) t = 1 / (2 * √(1 + t)) - lam / 2 * (1 + t * y / 2) / (√(1 + t * y)) ^ 3 := by
  have hder : HasDerivAt (fun t ↦ √(1 + t) - lam * t / (2 * √(1 + t * y))) _ t :=
    (((hasDerivAt_id' _).const_add 1).sqrt (by positivity)).fun_sub (((hasDerivAt_id' _).const_mul lam).fun_div (((((hasDerivAt_id' _).mul_const y).const_add 1).sqrt (by positivity)).const_mul 2) (by positivity))
  rw [hder.deriv]
  field_simp
  rw [Real.sq_sqrt (by positivity)]
  ring

end TwoDerivativesForOneAndTwo
